import Mathlib

/-!
# Rate equations for the semi-elliptic spreading of a zinc sheet in GaAs

A thin sheet of Q zinc atoms per unit area lies at x = 0 in an infinite GaAs layer at time t = 0. The zinc concentration C spreads with diffusivity kC², where k is a positive constant: ∂C/∂t = ∂/∂x (kC² ∂C/∂x). Trying C² = a(t) − b(t)x² inside the zinc region, with C = 0 outside, gives the rate equations da/dt = −2kab and db/dt = −4kb². Conservation of the dose Q gives a = 2Q√b/π, and the second rate equation with zero initial width gives b = 1/(4kt).

The theorems take these two expressions as premises and check that they satisfy the rate equations. The symbol bt is b(t), the coefficient of −x² in C². The symbol at' is a(t), the square of the peak concentration; its prime does not denote a derivative.
-/

open Real

namespace RateEquationsForTheSemiElliptic

/-- For positive k and t, the coefficient b(t) = 1/(4kt) of −x² in the squared concentration satisfies db/dt = −4kb². -/
theorem parabola_coefficient_satisfies_rate_equation (t k bt : ℝ) (ht : 0 < t) (hk : 0 < k) (ebt : bt = 1 / (4 * k * t)) :
    deriv (fun t ↦ 1 / (4 * k * t)) t = (-4) * k * bt ^ 2 := by
  subst ebt
  have hder : HasDerivAt (fun t ↦ 1 / (4 * k * t)) _ t :=
    (hasDerivAt_const _ 1).fun_div ((hasDerivAt_id' _).const_mul (4 * k)) (by positivity)
  rw [hder.deriv]
  ring

/-- For positive k, Q and t, the squared peak concentration a(t) = 2Q√b(t)/π, with b(t) = 1/(4kt), satisfies da/dt = −2kab. -/
theorem squared_peak_concentration_satisfies_rate_equation (t k Q bt at' : ℝ) (ht : 0 < t) (hk : 0 < k) (hQ : 0 < Q) (ebt : bt = 1 / (4 * k * t))
    (eat' : at' = 2 * Q * √bt / π) :
    deriv (fun t ↦ 2 * Q * √(1 / (4 * k * t)) / π) t = (-2) * k * at' * bt := by
  subst eat' ebt
  have hder : HasDerivAt (fun t ↦ 2 * Q * √(1 / (4 * k * t)) / π) _ t :=
    ((((hasDerivAt_const _ 1).fun_div ((hasDerivAt_id' _).const_mul (4 * k)) (by positivity)).sqrt (by positivity)).const_mul (2 * Q)).div_const π
  rw [hder.deriv]
  grind

end RateEquationsForTheSemiElliptic
